import Mathlib

/-!
# Langreth rules for products of two contour functions

On the closed time contour, a two-point function A(z,z′) is assumed to equal its greater component A^>(t,t′) when z is later on the contour than z′ and its lesser component A^<(t,t′) when z is earlier, with no contour delta term; t, t′ are the corresponding real times. Likewise for B. Retarded and advanced components are A^R = θ(t−t′)(A^> − A^<) and A^A = −θ(t′−t)(A^> − A^<), with θ the step function.

The parallel product C = A(z,z′)B(z,z′) has C^≷ = A^≷B^≷. The antiparallel product C = A(z,z′)B(z′,z) has C^≷(t,t′) = A^≷(t,t′)B^≶(t′,t).

The symbols pg and pl denote A^>(t,t′) and A^<(t,t′). The symbols qg and ql denote B^> and B^<, taken at (t,t′) for the parallel product and at (t′,t) for the antiparallel product. The theorems are the algebraic identities behind the product rules, for real component values, with the step functions evaluated for the stated time order.
-/

open Real

namespace LangrethRulesForProductsOfTwo

/-- For the parallel product at t > t′, the retarded component C^R = A^>B^> − A^<B^< equals A^R B^< + A^< B^R + A^R B^R, where A^R = pg − pl and B^R = qg − ql. -/
theorem parallel_product_retarded (pg pl qg ql : ℝ) :
    pg * qg - pl * ql = (pg - pl) * ql + pl * (qg - ql) + (pg - pl) * (qg - ql) := by
  ring

/-- For the parallel product at t < t′, the advanced component C^A = −(A^>B^> − A^<B^<) equals A^A B^< + A^< B^A − A^A B^A, where A^A = pl − pg and B^A = ql − qg. -/
theorem parallel_product_advanced (pg pl qg ql : ℝ) :
    -(pg * qg - pl * ql) = (pl - pg) * ql + pl * (ql - qg) - (pl - pg) * (ql - qg) := by
  ring

/-- For the antiparallel product at t > t′, the retarded component C^R = C^> − C^< equals A^R(t,t′)B^<(t′,t) + A^<(t,t′)B^A(t′,t), where A^R(t,t′) = pg − pl and B^A(t′,t) = ql − qg. -/
theorem antiparallel_product_retarded (pg pl qg ql : ℝ) :
    pg * ql - pl * qg = (pg - pl) * ql + pl * (ql - qg) := by
  ring

/-- For the antiparallel product at t < t′, the advanced component C^A = −(C^> − C^<) equals A^A(t,t′)B^<(t′,t) + A^<(t,t′)B^R(t′,t), where A^A(t,t′) = pl − pg and B^R(t′,t) = qg − ql. -/
theorem antiparallel_product_advanced (pg pl qg ql : ℝ) :
    -(pg * ql - pl * qg) = (pl - pg) * ql + pl * (qg - ql) := by
  ring

end LangrethRulesForProductsOfTwo
